import Mathlib

/-!
# Dose response and parameter sensitivities of a three-beam grating image

A mask grating of pitch p is imaged coherently and in focus by diffraction orders 0 and ±1 into a positive resist with a sharp threshold. The mask space w, the printed space s and p are lengths at wafer scale. The mask spaces transmit amplitude 1, the lines the real amplitude t. Kf stands for w/p + (2/π) sin(πw/p) cos(πs/p), and amp = t + (1 − t)·Kf is the image amplitude at the printed edge. The edge lies where amp = √(D₀/D), with dose D and clearing dose D₀. For a fixed mask space, Kf is a straight line in √(Dᵣ/D), where Dᵣ is a reference dose; aa is its slope and bb its intercept. They give the line amplitude as −bb/(1 − bb) and the ratio D₀/Dᵣ as aa²/(1 − bb)².
-/

open Real

namespace DoseResponseAndParameterSensitivitiesOf

/-- Minus half the edge amplitude, divided by the derivative of the edge amplitude with respect to the printed space s, equals p·amp/(4(1 − t) sin(πw/p) sin(πs/p)). This quotient is the change of printed space per change of ln D at fixed mask space. -/
theorem printed_space_change_per_log_dose (w p s t Kf amp : ℝ) (hw : 0 < w) (hp : 0 < p) (hs : 0 < s) (ht : 0 < t)
    (hne : deriv (fun s ↦ t + (1 - t) * (w / p + 2 / π * sin (π * w / p) * cos (π * s / p))) s ≠ 0)
    (hne1 : 4 * (1 - t) * sin (π * w / p) * sin (π * s / p) ≠ 0)
    (eKf : Kf = w / p + 2 / π * sin (π * w / p) * cos (π * s / p))
    (eamp : amp = t + (1 - t) * Kf) :
    (-(amp / 2)) / deriv (fun s ↦ t + (1 - t) * (w / p + 2 / π * sin (π * w / p) * cos (π * s / p))) s = p * amp / (4 * (1 - t) * sin (π * w / p) * sin (π * s / p)) := by
  subst eamp eKf
  have hder : HasDerivAt (fun s ↦ t + (1 - t) * (w / p + 2 / π * sin (π * w / p) * cos (π * s / p))) _ s :=
    ((((((hasDerivAt_id' _).const_mul π).div_const p).cos.const_mul (2 / π * sin (π * w / p))).const_add (w / p)).const_mul (1 - t)).const_add t
  rw [hder.deriv]
  field_simp
  ring

/-- The derivative of the line amplitude −bb/(1 − bb) with respect to the intercept bb is −1/(1 − bb)². -/
theorem deriv_line_amplitude_wrt_intercept (bb : ℝ) (hbb : 0 < bb) (hne : 1 - bb ≠ 0) (hne1 : (1 - bb) ^ 2 ≠ 0) :
    deriv (fun bb ↦ (-bb) / (1 - bb)) bb = (-1) / (1 - bb) ^ 2 := by
  have hder : HasDerivAt (fun bb ↦ (-bb) / (1 - bb)) _ bb :=
    (hasDerivAt_id' _).fun_neg.fun_div ((hasDerivAt_id' _).const_sub 1) hne
  rw [hder.deriv]
  ring

/-- The relative change of the clearing-dose ratio aa²/(1 − bb)² per change of the intercept bb, at fixed slope aa, is 2/(1 − bb). -/
theorem relative_deriv_clearing_dose_wrt_intercept (aa bb : ℝ) (haa : 0 < aa) (hbb : 0 < bb) (hne : aa ^ 2 / (1 - bb) ^ 2 ≠ 0)
    (hne1 : (1 - bb) ^ 2 ≠ 0) (hne2 : 1 - bb ≠ 0) :
    deriv (fun bb ↦ aa ^ 2 / (1 - bb) ^ 2) bb / (aa ^ 2 / (1 - bb) ^ 2) = 2 / (1 - bb) := by
  have hder : HasDerivAt (fun bb ↦ aa ^ 2 / (1 - bb) ^ 2) _ bb :=
    (hasDerivAt_const _ (aa ^ 2)).fun_div (((hasDerivAt_id' _).const_sub 1).fun_pow 2) hne1
  rw [hder.deriv]
  field_simp
  ring

end DoseResponseAndParameterSensitivitiesOf
